import Mathlib

/-!
# Metal-atom flow from a monomer-dimer vapour

An inert carrier gas leaves a precursor source in a steady state, saturated with a vapour of monomers M (one metal atom each) and dimers M₂ (two each). The gas is ideal and uniformly mixed, and 2M ⇌ M₂ is at equilibrium with K = p₂/p₁², where p₁ and p₂ are the partial pressures of monomer and dimer and p = p₁ + p₂.

The symbol x is the dimensionless product Kp, and s is √(1 + 4x). The symbol g is the molar flow of metal atoms divided by the flow that would result if all the vapour were monomer, at the same p, total pressure and carrier flow. The variable t stands for the same root as s. The expression (t − 1)/(2t²) is the sensitivity ∂ln F/∂ln K of the metal-atom flow F at fixed p, total pressure and carrier flow.
-/

open Real

namespace MetalAtomFlowFromAMonomer

/-- For t > 0, the derivative with respect to t of the sensitivity (t − 1)/(2t²) of the metal-atom flow to the association constant is (2 − t)/(2t³). -/
theorem deriv_flow_sensitivity_wrt_root (t : ℝ) (ht : 0 < t) :
    deriv (fun t ↦ (t - 1) / (2 * t ^ 2)) t = (2 - t) / (2 * t ^ 3) := by
  have hder : HasDerivAt (fun t ↦ (t - 1) / (2 * t ^ 2)) _ t :=
    ((hasDerivAt_id' _).sub_const 1).fun_div (((hasDerivAt_id' _).fun_pow 2).const_mul 2) (by positivity)
  rw [hder.deriv]
  field_simp
  ring

/-- If the flow ratio is g = 2s/(1 + s) with s = √(1 + 4x), x > 0 and (2 − g)² ≠ 0, then (g − 1)/(2 − g)² equals x, the product of association constant and total precursor vapour pressure. -/
theorem association_parameter_from_flow_ratio (x s g : ℝ) (hx : 0 < x) (hne : (2 - g) ^ 2 ≠ 0) (es : s = √(1 + 4 * x))
    (eg : g = 2 * s / (1 + s)) :
    (g - 1) / (2 - g) ^ 2 = x := by
  subst eg es
  grind

end MetalAtomFlowFromAMonomer
